import Mathlib

/-!
# Virtual crossover of an electron beam during a linear blanking ramp

A nonrelativistic electron beam with constant longitudinal speed passes between two deflection plates centred on its crossover. The field is transverse, uniform between the plates and zero outside, and follows the voltage instantly. An electron passes the centre at time t = 0 and is between the plates from −b to b. The voltage is V0 + V1·t, so V1 is its rate of change. k is the elementary charge divided by the product of electron mass and plate gap, and w is the transverse velocity at the entrance. The exit ray, extended backwards, meets the central plane at the virtual crossover.

In the Hamiltonian description, x is the transverse position, P the transverse momentum, M the electron mass and f0 the transverse force at time t. For a ramp that starts during the transit, r is its starting time minus the time at which the electron passes the centre.
-/

open Real

namespace VirtualCrossoverOfAnElectronBeam

/-- At the exit, t = b, the expression for the transverse position between the plates takes the value w·b + 2k·V0·b² − 2k·V1·b³/3. -/
theorem transverse_position_at_plate_exit (b k V0 V1 w : ℝ) (hb : 0 < b) (hk : 0 < k) (hV0 : 0 < V0) (hV1 : 0 < V1) (hw : 0 < w) :
    w * b + k * (V0 * (b + b) ^ 2 / 2 + V1 * (b + b) ^ 2 * (b - 2 * b) / 6) = w * b + 2 * k * V0 * b ^ 2 - 2 * k * V1 * b ^ 3 / 3 := by
  ring

/-- The time derivative of the transverse position at the exit is w + 2k·V0·b, which does not contain the ramp rate V1. -/
theorem transverse_velocity_at_plate_exit (b k V0 V1 w : ℝ) (hb : 0 < b) (hk : 0 < k) (hV0 : 0 < V0) (hV1 : 0 < V1) (hw : 0 < w) :
    deriv (fun t ↦ w * t + k * (V0 * (t + b) ^ 2 / 2 + V1 * (t + b) ^ 2 * (t - 2 * b) / 6)) b = w + 2 * k * V0 * b := by
  have hder : HasDerivAt (fun t ↦ w * t + k * (V0 * (t + b) ^ 2 / 2 + V1 * (t + b) ^ 2 * (t - 2 * b) / 6)) _ b :=
    ((hasDerivAt_id' _).const_mul w).fun_add (((((((hasDerivAt_id' _).add_const b).fun_pow 2).const_mul V0).div_const 2).fun_add ((((((hasDerivAt_id' _).add_const b).fun_pow 2).const_mul V1).fun_mul ((hasDerivAt_id' _).sub_const (2 * b))).div_const 6)).const_mul k)
  rw [hder.deriv]
  ring

/-- The exit ray, extended backwards by the time b, meets the central plane at −2k·V1·b³/3. This position contains neither w nor V0. -/
theorem virtual_crossover_displacement (b k V0 V1 w : ℝ) (hb : 0 < b) (hk : 0 < k) (hV0 : 0 < V0) (hV1 : 0 < V1) (hw : 0 < w) :
    w * b + k * (V0 * (b + b) ^ 2 / 2 + V1 * (b + b) ^ 2 * (b - 2 * b) / 6) - b * deriv (fun t ↦ w * t + k * (V0 * (t + b) ^ 2 / 2 + V1 * (t + b) ^ 2 * (t - 2 * b) / 6)) b = (-2) * k * V1 * b ^ 3 / 3 := by
  have hder : HasDerivAt (fun t ↦ w * t + k * (V0 * (t + b) ^ 2 / 2 + V1 * (t + b) ^ 2 * (t - 2 * b) / 6)) _ b :=
    ((hasDerivAt_id' _).const_mul w).fun_add (((((((hasDerivAt_id' _).add_const b).fun_pow 2).const_mul V0).div_const 2).fun_add ((((((hasDerivAt_id' _).add_const b).fun_pow 2).const_mul V1).fun_mul ((hasDerivAt_id' _).sub_const (2 * b))).div_const 6)).const_mul k)
  rw [hder.deriv]
  ring

/-- Adding the time derivative of the generating function x·P − P²·t/(2M) to the Hamiltonian P²/(2M) − f0·x gives −f0·(Q + P·t/M). Here Q is the derivative of the generating function with respect to P. -/
theorem transformed_hamiltonian_of_virtual_ray (t x P M f0 : ℝ) (hM : 0 < M) (hf0 : 0 < f0) :
    P ^ 2 / (2 * M) - f0 * x + deriv (fun t ↦ x * P - P ^ 2 * t / (2 * M)) t = (-f0) * (deriv (fun P ↦ x * P - P ^ 2 * t / (2 * M)) P + P * t / M) := by
  have hder1 : HasDerivAt (fun t ↦ x * P - P ^ 2 * t / (2 * M)) _ t :=
    (((hasDerivAt_id' _).const_mul (P ^ 2)).div_const (2 * M)).const_sub (x * P)
  have hder2 : HasDerivAt (fun P ↦ x * P - P ^ 2 * t / (2 * M)) _ P :=
    ((hasDerivAt_id' _).const_mul x).fun_sub ((((hasDerivAt_id' _).fun_pow 2).mul_const t).div_const (2 * M))
  rw [hder1.deriv, hder2.deriv]
  ring

/-- The fraction of the full crossover displacement, (b − r)²(2b + r)/(4b³), has the derivative −3(b² − r²)/(4b³) with respect to r. -/
theorem deriv_displacement_fraction_at_ramp_start (r b : ℝ) (hb : 0 < b) :
    deriv (fun r ↦ (b - r) ^ 2 * (2 * b + r) / (4 * b ^ 3)) r = (-3) * (b ^ 2 - r ^ 2) / (4 * b ^ 3) := by
  have hder : HasDerivAt (fun r ↦ (b - r) ^ 2 * (2 * b + r) / (4 * b ^ 3)) _ r :=
    ((((hasDerivAt_id' _).const_sub b).fun_pow 2).fun_mul ((hasDerivAt_id' _).const_add (2 * b))).div_const (4 * b ^ 3)
  rw [hder.deriv]
  ring

end VirtualCrossoverOfAnElectronBeam
